import Mathlib

/-!
# Q-branch alignment and error propagation in polarised fluorescence

A weak laser pumps a Q line of a diatomic molecule from an isotropic level to a level of angular momentum J. This level is lost at rate Γ, and collisions at rate γ spread it evenly over its projections M. Light polarised linearly along z creates the alignment A₀ = ⟨3M²−J(J+1)⟩/(J(J+1)).

Steady-state Q-line fluorescence intensities give r = (I∥−I⊥)/(I∥+2I⊥) for this pump, and C = (I₊−I₋)/(I₊+I₋) for a circular pump of photon projection +1. Subscripts denote polarisation relative to z or photon projection ±1.

Taken as given are A₀ = (2J−1)(2J+3)/(5J(J+1)), γ/Γ = A₀/(2r)−1 and J = (√(S+4)−1)/2, where S = 15r/(C(2+r)).

In the theorems, J is treated as real and x is r. The symbol y is C in the expression for J, and A₀ in the expression for γ/Γ.
-/

open Real

namespace QBranchAlignmentAndErrorPropagation

/-- For J > 0, the Q-branch alignment created by linear light, (2J−1)(2J+3)/(5J(J+1)), equals 4/5 − 3/(5J(J+1)). -/
theorem q_branch_alignment_eq_four_fifths_sub (J : ℝ) (hJ : 0 < J) :
    (2 * J - 1) * (2 * J + 3) / (5 * J * (J + 1)) = 4 / 5 - 3 / (5 * J * (J + 1)) := by
  field_simp
  ring

/-- For positive r = x and A₀ = y, the derivative of the rate ratio γ/Γ = A₀/(2r) − 1 with respect to r at fixed A₀ is −A₀/(2r²). -/
theorem deriv_rate_ratio_wrt_linear_anisotropy (x y : ℝ) (hx : 0 < x) (hy : 0 < y) :
    deriv (fun x ↦ y / (2 * x) - 1) x = (-y) / (2 * x ^ 2) := by
  have hder : HasDerivAt (fun x ↦ y / (2 * x) - 1) _ x :=
    ((hasDerivAt_const _ y).fun_div ((hasDerivAt_id' _).const_mul 2) (by positivity)).sub_const 1
  rw [hder.deriv]
  ring

end QBranchAlignmentAndErrorPropagation
